import Mathlib

/-!
# Noise-induced drift of an inertial particle in coloured noise

A particle with friction coefficient γ, velocity relaxation time tms (mass/γ) and thermal diffusion coefficient Ds feels a random force γ·g(x)·η, where η is unit-intensity Ornstein–Uhlenbeck noise with correlation time ts. When both times vanish at fixed ratio, the position obeys an Itô equation with noise-induced drift als·g·g′, where als = ts/(2(ts + tms)). The reduced time is ths = ts·tms/(ts + tms). At position xs, gx is g, gp is dg/dx and hx = gx·gp.

In a harmonic trap with force −γ·ks·x and g = bs·(L + x), L a length, the stationary mean position is L·Σ₁/(ks − Σ₁), where Σₙ = n·(bs²/(2·ts))/(ks + n/ts + n²·tms/ts² − Σₙ₊₁); s2 is Σ₂. In the limit, Σ₁ becomes als·bs². These results, assuming bs² < ks and bs²·ts ≤ 1/2, are taken as given; the theorems verify algebra and calculus steps.
-/

open Real

namespace NoiseInducedDriftOfAnInertial

/-- The reduced time divided by the velocity relaxation time equals twice the coefficient als of the noise-induced drift. -/
theorem reduced_time_over_relaxation_time_eq_twice_drift_coefficient (ts tms als ths : ℝ) (hts : 0 < ts) (htms : 0 < tms) (eals : als = ts / (2 * (ts + tms)))
    (eths : ths = ts * tms / (ts + tms)) :
    ths / tms = 2 * als := by
  subst eths eals
  field_simp

/-- For the noise amplitude g = 2 + sin x, the Stratonovich drift g·g′/2 minus the position derivative of (tms/2)·(g²/(2(ts + tms)) + Ds/tms) equals als·g·g′. The differentiated expression is the kinetic energy of the velocity fluctuations at a frozen position, divided by γ. -/
theorem stratonovich_drift_minus_kinetic_energy_gradient_for_sine_amplitude (ts tms Ds xs als gp gx hx : ℝ) (hts : 0 < ts) (htms : 0 < tms) (hDs : 0 < Ds)
    (eals : als = ts / (2 * (ts + tms))) (egp : gp = deriv (fun xs ↦ 2 + sin xs) xs)
    (egx : gx = 2 + sin xs) (ehx : hx = gx * gp) :
    hx / 2 - deriv (fun xs ↦ tms / 2 * ((2 + sin xs) ^ 2 / (2 * (ts + tms)) + Ds / tms)) xs = als * hx := by
  subst ehx egx egp eals
  have hder1 : HasDerivAt (fun xs ↦ 2 + sin xs) _ xs :=
    (hasDerivAt_id' _).sin.const_add 2
  have hder2 : HasDerivAt (fun xs ↦ tms / 2 * ((2 + sin xs) ^ 2 / (2 * (ts + tms)) + Ds / tms)) _ xs :=
    (((((hasDerivAt_id' _).sin.const_add 2).fun_pow 2).div_const (2 * (ts + tms))).add_const (Ds / tms)).const_mul (tms / 2)
  rw [hder1.deriv, hder2.deriv]
  field_simp
  ring

/-- The first level Σ₁ of the continued fraction for the mean position in the trap can be rewritten as als·bs²/(1 + 2·als·ts·(ks − s2)), provided the denominators are nonzero. -/
theorem continued_fraction_first_level_in_terms_of_drift_coefficient (ts tms bs ks s2 als : ℝ) (hts : 0 < ts) (htms : 0 < tms) (hbs : 0 < bs) (hks : 0 < ks)
    (hs2 : 0 < s2) (hne : ks + 1 / ts + tms / ts ^ 2 - s2 ≠ 0)
    (hne1 : 1 + 2 * als * ts * (ks - s2) ≠ 0) (eals : als = ts / (2 * (ts + tms))) :
    bs ^ 2 / (2 * ts) / (ks + 1 / ts + tms / ts ^ 2 - s2) = als * bs ^ 2 / (1 + 2 * als * ts * (ks - s2)) := by
  subst eals
  field_simp
  ring

/-- The expression als·bs²/(ks − als·bs²) for the limiting mean position in units of L equals bs²·ts/((2·ks − bs²)·ts + 2·ks·tms), provided the denominators are nonzero. -/
theorem limiting_mean_position_in_terms_of_correlation_and_relaxation_times (ts tms bs ks als : ℝ) (hts : 0 < ts) (htms : 0 < tms) (hbs : 0 < bs) (hks : 0 < ks)
    (hne : ks - als * bs ^ 2 ≠ 0) (hne1 : (2 * ks - bs ^ 2) * ts + 2 * ks * tms ≠ 0)
    (eals : als = ts / (2 * (ts + tms))) :
    als * bs ^ 2 / (ks - als * bs ^ 2) = bs ^ 2 * ts / ((2 * ks - bs ^ 2) * ts + 2 * ks * tms) := by
  subst eals
  field_simp
  ring

end NoiseInducedDriftOfAnInertial
